import Mathlib

/-!
# First-order hydrogen desorption from Ge(100): steps toward the peak condition

Hydrogen pairs leave a Ge(100) surface as H₂ with the first-order rate constant h = ν exp(−E/(kB T)), where kB is Boltzmann's constant. The barrier E and prefactor ν are independent of temperature and coverage, there is no readsorption, and the temperature T rises linearly with time.

Divide the ramp into equal time intervals. For two consecutive intervals, q1 and q2 are the probabilities that a pair present at the start of the earlier or the later interval, respectively, leaves within it. The ratio of expected departures, later to earlier, is then q2(1 − q1)/q1.

The symbol e is the barrier expressed as a temperature, E/kB; n is the prefactor ν; and g is the heating rate dT/dt. The instantaneous lifetime of a pair is τ = 1/h = exp(e/T)/n, and along the ramp −dτ/dt = −g dτ/dT. All variables are positive.
-/

open Real

namespace FirstOrderHydrogenDesorptionFromGe

/-- The ratio q2(1 − q1)/q1 of expected departures in consecutive intervals, minus one, equals the later departure probability q2 times 1/q1 − 1/q2 − 1. -/
theorem departure_ratio_sub_one_factorization (q1 q2 : ℝ) (hq1 : 0 < q1) (hq2 : 0 < q2) :
    q2 * (1 - q1) / q1 - 1 = q2 * (1 / q1 - 1 / q2 - 1) := by
  field_simp
  ring

/-- At heating rate g, the rate −g dτ/dT at which the lifetime τ = exp(e/T)/n shortens equals g e exp(e/T)/(n T²). -/
theorem lifetime_shortening_rate_on_linear_ramp (T e n g : ℝ) (hT : 0 < T) (he : 0 < e) (hn : 0 < n) (hg : 0 < g) :
    (-g) * deriv (fun T ↦ exp (e / T) / n) T = g * e * exp (e / T) / (n * T ^ 2) := by
  have hder : HasDerivAt (fun T ↦ exp (e / T) / n) _ T :=
    ((hasDerivAt_const _ e).fun_div (hasDerivAt_id' _) (by positivity)).exp.div_const n
  rw [hder.deriv]
  ring

end FirstOrderHydrogenDesorptionFromGe
